import Mathlib

/-!
# Critical coupling of an empty two-port cavity driven on resonance

A single linear cavity mode, such as that of a microring between two waveguides, loses energy at rate k1 into the input guide, k2 into the output guide and k0 by internal loss. All rates are positive, kk = k0 + k1 + k2 is the total rate, kp = k0 + k2, and x = k1/kp is the coupling ratio. Critical coupling means x = 1. The three channels are independent, the rotating-wave and Markov approximations apply, and a resonant laser drives the input guide.

Input–output theory then gives these steady-state results, taken here as premises: the reflection amplitude (a ring's through-port amplitude) is (1 − x)/(1 + x), the transmitted power fraction is 4·k1·k2/kk², and the mean photon number divided by the incident photon flux is 4·k1/kk². The theorems are algebra and calculus steps on these expressions.
-/

open Real

namespace CriticalCouplingOfAnEmptyTwo

/-- With the input coupling rate written as x·kp, the transmitted power fraction on resonance equals (k2/kp)·4x/(1 + x)². -/
theorem resonant_transmission_in_terms_of_coupling_ratio (k0 k2 x kp : ℝ) (hk0 : 0 < k0) (hk2 : 0 < k2) (hx : 0 < x) (ekp : kp = k0 + k2) :
    4 * (x * kp) * k2 / (k0 + x * kp + k2) ^ 2 = k2 / kp * 4 * x / (1 + x) ^ 2 := by
  subst ekp
  field_simp
  ring

/-- For x > 0, the factor 4x/(1 + x)² in the resonant transmission equals one minus the square of the resonant reflection amplitude (1 − x)/(1 + x). -/
theorem coupling_factor_eq_one_sub_reflection_squared (x : ℝ) (hx : 0 < x) :
    4 * x / (1 + x) ^ 2 = 1 - ((1 - x) / (1 + x)) ^ 2 := by
  field_simp
  ring

/-- At fixed k0 and k2, the derivative with respect to k1 of the resonant photon number per unit incident flux, 4·k1/(k0 + k1 + k2)², equals 4(kp − k1)/kk³. -/
theorem deriv_photon_number_per_flux_wrt_input_coupling (k0 k1 k2 kk kp : ℝ) (hk0 : 0 < k0) (hk1 : 0 < k1) (hk2 : 0 < k2)
    (ekk : kk = k0 + k1 + k2) (ekp : kp = k0 + k2) :
    deriv (fun k1 ↦ 4 * k1 / (k0 + k1 + k2) ^ 2) k1 = 4 * (kp - k1) / kk ^ 3 := by
  subst ekp ekk
  have hder : HasDerivAt (fun k1 ↦ 4 * k1 / (k0 + k1 + k2) ^ 2) _ k1 :=
    ((hasDerivAt_id' _).const_mul 4).fun_div ((((hasDerivAt_id' _).const_add k0).add_const k2).fun_pow 2) (by positivity)
  rw [hder.deriv]
  field_simp
  ring

end CriticalCouplingOfAnEmptyTwo
